import Mathlib

/-!
# Algebraic steps around the Fermi–Segrè formula for the contact density of an s electron

A valence s electron moves in a central potential (atomic units). At distance r near the nucleus the potential is −Zs/r, with Zs the nuclear charge; outside the closed shells it is −zs/r, with zs the core charge. A level of energy E has binding energy B = −E and quantum number n = ν + μ, where ν = zs/√(2B) is the effective quantum number. The quantum defect is assumed linear, μ = μ₀ + bs·B, with constant μ₀ and slope bs = dμ/dB. The Fermi–Segrè contact density |ψ(0)|² = Zs·g/π, with g = dE/dn, is taken as given. The symbol x has two meanings: in the local momentum √(2(x + Zs/r)) it is E, and in zs/√(2x) + bs·x, which equals n − μ₀, it is B. All variables in the theorems are assumed positive.
-/

open Real

namespace AlgebraicStepsAroundTheFermiSegr

/-- For positive energy x in the potential −Zs/r, the derivative of the local momentum p = √(2(x + Zs/r)) with respect to x at fixed r is 1/p. -/
theorem local_momentum_energy_derivative_eq_reciprocal (x r Zs : ℝ) (hx : 0 < x) (hr : 0 < r) (hZs : 0 < Zs) :
    deriv (fun x ↦ √(2 * (x + Zs / r))) x = 1 / √(2 * (x + Zs / r)) := by
  have hder : HasDerivAt (fun x ↦ √(2 * (x + Zs / r))) _ x :=
    (((hasDerivAt_id' _).add_const (Zs / r)).const_mul 2).sqrt (by positivity)
  rw [hder.deriv]
  ring

/-- One eighth of the flux of the gradient of −Zs/r through a sphere of radius r, multiplied by the contact density Zs·g/π, equals Zs²·g/2. This product is the expression for the first-order Darwin shift divided by the square of the fine-structure constant. -/
theorem darwin_coefficient_times_contact_density (r Zs g : ℝ) (hr : 0 < r) (hZs : 0 < Zs) (hg : 0 < g) :
    4 * π * r ^ 2 * deriv (fun r ↦ (-Zs) / r) r / 8 * (Zs * g / π) = Zs ^ 2 * g / 2 := by
  have hder : HasDerivAt (fun r ↦ (-Zs) / r) _ r :=
    (hasDerivAt_const _ (-Zs)).fun_div (hasDerivAt_id' _) (by positivity)
  rw [hder.deriv]
  field_simp
  ring

end AlgebraicStepsAroundTheFermiSegr
